import Mathlib

/-!
# Correlation and joint density of twice-filtered noise in a hydrogen detector

With no leak present, the reading of a hydrogen detector fluctuates because of noise. The noise is modelled as stationary Gaussian white noise that has passed through two first-order filters in series, with time constants p and q. Two readings a time tau apart have the correlation coefficient (p·exp(−tau/p) − q·exp(−tau/q))/(p − q) if p ≠ q. If both time constants equal p, the coefficient is the derivative of p·exp(−tau/p) with respect to p.

For the joint density, each reading is measured from its mean and divided by its standard deviation. The correlation coefficient of the two readings is then called r, and z is the height of the alarm threshold above the mean reading, divided by the standard deviation of the reading.
-/

open Real

namespace CorrelationAndJointDensityOfTwice

/-- For two different filter time constants, the derivative of the correlation formula with respect to the time between the readings is zero at zero separation. -/
theorem deriv_correlation_at_zero_eq_zero (p q : ℝ) (hp : 0 < p) (hq : 0 < q) (hne : p - q ≠ 0) :
    deriv (fun tau ↦ (p * exp ((-tau) / p) - q * exp ((-tau) / q)) / (p - q)) 0 = 0 := by
  have hder : HasDerivAt (fun tau ↦ (p * exp ((-tau) / p) - q * exp ((-tau) / q)) / (p - q)) _ 0 :=
    ((((hasDerivAt_id' _).fun_neg.div_const p).exp.const_mul p).fun_sub (((hasDerivAt_id' _).fun_neg.div_const q).exp.const_mul q)).div_const (p - q)
  rw [hder.deriv]
  field_simp
  ring

/-- The derivative of p·exp(−tau/p) with respect to the time constant p, at fixed tau, is (1 + tau/p)·exp(−tau/p). -/
theorem deriv_time_constant_mul_exp_decay (p tau : ℝ) (hp : 0 < p) (htau : 0 < tau) :
    deriv (fun p ↦ p * exp ((-tau) / p)) p = (1 + tau / p) * exp ((-tau) / p) := by
  have hder : HasDerivAt (fun p ↦ p * exp ((-tau) / p)) _ p :=
    (hasDerivAt_id' _).fun_mul ((hasDerivAt_const _ (-tau)).fun_div (hasDerivAt_id' _) (by positivity)).exp
  rw [hder.deriv]
  field_simp
  ring

/-- When both scaled readings equal z, their joint Gaussian density with correlation coefficient r takes the form exp(−z²/(1 + r))/(2π√(1 − r²)). -/
theorem joint_density_with_both_readings_at_threshold (z r : ℝ) (hz : 0 < z) (hr : 0 < r) (hne : 2 * π * √(1 - r ^ 2) ≠ 0)
    (hne1 : 2 * (1 - r ^ 2) ≠ 0) :
    exp ((-(z ^ 2 - 2 * r * z * z + z ^ 2)) / (2 * (1 - r ^ 2))) / (2 * π * √(1 - r ^ 2)) = exp ((-z ^ 2) / (1 + r)) / (2 * π * √(1 - r ^ 2)) := by
  grind

end CorrelationAndJointDensityOfTwice
